import Mathlib

/-!
# Fermi-contact coupling in the Hubbard dimer: coupled Hartree-Fock and full diagonalisation

Two electrons in a Hubbard dimer, with hopping matrix element −t (t > 0) and on-site repulsion U, couple two fixed classical nuclear moments m₁, m₂ through the Fermi contact interaction, giving the energy K m₁·m₂. Each site orbital has density ρ at its own nucleus and vanishes at the other; C = μ₀gμ_B/3 and K₀ = C²ρ²/(2t). Coupled Hartree-Fock theory on the restricted (RHF) determinant gives K_CHF = C²ρ²/(2t − U); lower unrestricted (UHF) determinants exist for U > 2t. Full diagonalisation gives K_full = 2C²ρ²cos²α/gap, where gap is the singlet-triplet gap, cos²α = (Qq + U)/(2Qq) the ground state's covalent weight, and Qq = √(U² + 16t²). kF denotes K_full/(C²ρ²). The parameter w = (Qq + U)/(4t) gives U = 2t(w − 1/w) and K₀/K_full = (w² + 1)/(2w³). These formulas are taken as given.
-/

open Real

namespace FermiContactCouplingInTheHubbard

/-- For positive t and U, the RHF energy −2t + U/2 minus the UHF energy expression −2t²/U equals (U − 2t)²/(2U). -/
theorem rhf_minus_uhf_energy (t U : ℝ) (ht : 0 < t) (hU : 0 < U) :
    (-2) * t + U / 2 + 2 * t ^ 2 / U = (U - 2 * t) ^ 2 / (2 * U) := by
  field_simp
  ring

/-- For positive t and U, twice the covalent weight divided by the nonzero singlet-triplet gap (Qq − U)/2 equals kF = (Qq + U)²/(8t²Qq), the full-diagonalisation coupling in units of C²ρ². -/
theorem full_coupling_closed_form (t U Qq gap kF : ℝ) (ht : 0 < t) (hU : 0 < U) (hne : gap ≠ 0)
    (eQq : Qq = √(U ^ 2 + 16 * t ^ 2)) (egap : gap = (Qq - U) / 2)
    (ekF : kF = (Qq + U) ^ 2 / (8 * t ^ 2 * Qq)) :
    2 * ((Qq + U) / (2 * Qq)) / gap = kF := by
  subst ekF egap eQq
  grind

/-- At fixed t > 0, the derivative of K_CHF/K₀ = 2t/(2t − U) with respect to U is 1/(2t) at U = 0. -/
theorem chf_coupling_slope_at_zero_repulsion (t : ℝ) (ht : 0 < t) (hne : 2 * t - 0 ≠ 0) :
    deriv (fun U ↦ 2 * t * (1 / (2 * t - U))) 0 = 1 / (2 * t) := by
  have hder : HasDerivAt (fun U ↦ 2 * t * (1 / (2 * t - U))) _ 0 :=
    ((hasDerivAt_const _ 1).fun_div ((hasDerivAt_id' _).const_sub (2 * t)) (by positivity)).const_mul (2 * t)
  rw [hder.deriv]
  field_simp
  ring

/-- Substituting U = 2t(w − 1/w), with t and w positive and U ≠ 2t, turns the reciprocal coupling K₀/K_CHF into 1 − w + 1/w. -/
theorem reciprocal_chf_coupling_in_terms_of_w (t w : ℝ) (ht : 0 < t) (hw : 0 < w)
    (hne : 2 * t * (1 / (2 * t - 2 * t * (w - 1 / w))) ≠ 0)
    (hne1 : 2 * t - 2 * t * (w - 1 / w) ≠ 0) :
    1 / (2 * t * (1 / (2 * t - 2 * t * (w - 1 / w)))) = 1 - w + 1 / w := by
  field_simp
  ring

/-- For w > 0, K₀/K_full = (w² + 1)/(2w³) minus K₀/K_CHF = 1 − w + 1/w equals (2w⁴ − 2w³ − w² + 1)/(2w³). -/
theorem reciprocal_coupling_difference_as_single_fraction (w : ℝ) (hw : 0 < w) :
    (w ^ 2 + 1) / (2 * w ^ 3) - (1 - w + 1 / w) = (2 * w ^ 4 - 2 * w ^ 3 - w ^ 2 + 1) / (2 * w ^ 3) := by
  field_simp
  ring

/-- For w > 0, the difference K₀/K_full − K₀/K_CHF, written in terms of w, factorises as (w − 1)²(2w² + 2w + 1)/(2w³). -/
theorem reciprocal_coupling_difference_factorises (w : ℝ) (hw : 0 < w) :
    (w ^ 2 + 1) / (2 * w ^ 3) - (1 - w + 1 / w) = (w - 1) ^ 2 * (2 * w ^ 2 + 2 * w + 1) / (2 * w ^ 3) := by
  field_simp
  ring

end FermiContactCouplingInTheHubbard
